import Mathlib

/-!
# Suppressor coverage and breakdown on growing cobalt

Cobalt is electrodeposited on a flat patch at constant overpotential and constant suppressor concentration. Suppressor covers the fraction q of the surface. It adsorbs on the free surface at the rate a(1 − q), where a is the adsorption rate constant times the suppressor concentration. Metal grows only on the free surface, at the bare-surface growth rate times 1 − q. Growth removes suppressor at the rate k times growth rate times q, where k is an inverse length. With b as k times the bare-surface growth rate, the coverage changes at the net rate a(1 − q) − b(1 − q)q.

The symbol p is the free fraction 1 − q in the rate identity, and its initial value where time t or thickness z appears. The thickness grown since the start is z, the coverage at that thickness is qz, and r = a/b.
-/

open Real

namespace SuppressorCoverageAndBreakdownOnGrowing

/-- The net rate of change of the coverage, adsorption minus removal, equals the free fraction 1 − q times a − bq. -/
theorem coverage_rate_factorization (a b q : ℝ) (ha : 0 < a) (hb : 0 < b) (hq : 0 < q) :
    a * (1 - q) - b * (1 - q) * q = (1 - q) * (a - b * q) := by
  ring

/-- The rate of change of the free fraction p, which is the negative of the net coverage rate, equals (b − a)p − bp². -/
theorem free_fraction_rate_eq_linear_sub_quadratic (a b p : ℝ) (ha : 0 < a) (hb : 0 < b) (hp : 0 < p) :
    -(a * p - b * p * (1 - p)) = (b - a) * p - b * p ^ 2 := by
  ring

/-- At full coverage, the derivative of the net coverage rate with respect to the coverage is b − a. -/
theorem coverage_rate_slope_at_full_coverage (a b : ℝ) (ha : 0 < a) (hb : 0 < b) :
    deriv (fun q ↦ a * (1 - q) - b * (1 - q) * q) 1 = b - a := by
  have hder : HasDerivAt (fun q ↦ a * (1 - q) - b * (1 - q) * q) _ 1 :=
    (((hasDerivAt_id' _).const_sub 1).const_mul a).fun_sub ((((hasDerivAt_id' _).const_sub 1).const_mul b).fun_mul (hasDerivAt_id' _))
  rw [hder.deriv]
  ring

/-- At the coverage a/b, the derivative of the net coverage rate with respect to the coverage is a − b. -/
theorem coverage_rate_slope_at_active_state (a b : ℝ) (ha : 0 < a) (hb : 0 < b) :
    deriv (fun q ↦ a * (1 - q) - b * (1 - q) * q) (a / b) = a - b := by
  have hder : HasDerivAt (fun q ↦ a * (1 - q) - b * (1 - q) * q) _ (a / b) :=
    (((hasDerivAt_id' _).const_sub 1).const_mul a).fun_sub ((((hasDerivAt_id' _).const_sub 1).const_mul b).fun_mul (hasDerivAt_id' _))
  rw [hder.deriv]
  field_simp
  ring

/-- The free fraction p/(1 + bpt) has a time derivative equal to −b times its own square, as the rate law requires for a = b. -/
theorem free_fraction_decay_at_threshold (b p t : ℝ) (hb : 0 < b) (hp : 0 < p) (ht : 0 < t) :
    deriv (fun t ↦ p / (1 + b * p * t)) t = (-b) * (p / (1 + b * p * t)) ^ 2 := by
  have hder : HasDerivAt (fun t ↦ p / (1 + b * p * t)) _ t :=
    (hasDerivAt_const _ p).fun_div (((hasDerivAt_id' _).const_mul (b * p)).const_add 1) (by positivity)
  rw [hder.deriv]
  field_simp
  ring

/-- The coverage r + (1 − p − r)exp(−kz) has the derivative kr − k·qz with respect to the grown thickness z. -/
theorem coverage_profile_satisfies_thickness_equation (p k r z qz : ℝ) (hp : 0 < p) (hk : 0 < k) (hr : 0 < r) (hz : 0 < z)
    (eqz : qz = r + (1 - p - r) * exp ((-k) * z)) :
    deriv (fun z ↦ r + (1 - p - r) * exp ((-k) * z)) z = k * r - k * qz := by
  subst eqz
  have hder : HasDerivAt (fun z ↦ r + (1 - p - r) * exp ((-k) * z)) _ z :=
    (((hasDerivAt_id' _).const_mul (-k)).exp.const_mul (1 - p - r)).const_add r
  rw [hder.deriv]
  ring

/-- The free fraction at the grown thickness z is the sum of (1 − r)(1 − exp(−kz)) and the initial free fraction p times exp(−kz). -/
theorem free_fraction_at_thickness (p k r z qz : ℝ) (hp : 0 < p) (hk : 0 < k) (hr : 0 < r) (hz : 0 < z)
    (eqz : qz = r + (1 - p - r) * exp ((-k) * z)) :
    1 - qz = (1 - r) * (1 - exp ((-k) * z)) + p * exp ((-k) * z) := by
  subst eqz
  ring

end SuppressorCoverageAndBreakdownOnGrowing
